import Mathlib

/-!
# Size-dependent stability of tetragonal and monoclinic zirconia in a cubic cell model

A ZrO₂ crystallite is modelled as a cube of n³ cubic cells of edge aa, wholly monoclinic (m) or wholly tetragonal (t), without strain or pressure. In phase i, each cell has energy uᵢ and one classical harmonic mode of angular frequency ωᵢ; face-sharing cells have bond energy −Jᵢ. These parameters are independent of temperature and position; other modes cancel.

In the theorems, um = u_m, Jm = J_m, es = (u_t−3J_t)−(u_m−3J_m), Js = J_m−J_t, ls = ln(ω_m/ω_t), ks is Boltzmann's constant and ts the temperature. All variables are positive reals.

The free energy difference is taken as ΔG = G_t−G_m = n³(es−ks·ts·ls)−3n²·Js. Its bulk part per volume is Δg = (es−ks·ts·ls)/aa³, vanishing at the bulk transition temperature T_b = es/(ks·ls). The surface energy difference per area, monoclinic minus tetragonal, is Δγ = Js/(2·aa²).
-/

open Real

namespace SizeDependentStabilityOfTetragonalAnd

/-- The static energy of the monoclinic cube, with n³ cells and 3n²(n − 1) bonds, equals a bulk energy um − 3·Jm per cell plus the surface area 6(n·aa)² times the surface energy per area Jm/(2·aa²). -/
theorem static_energy_splits_into_bulk_and_surface (n um Jm aa : ℝ) (hn : 0 < n) (hum : 0 < um) (hJm : 0 < Jm) (haa : 0 < aa) :
    n ^ 3 * um - 3 * n ^ 2 * (n - 1) * Jm = n ^ 3 * (um - 3 * Jm) + 6 * (n * aa) ^ 2 * Jm / (2 * aa ^ 2) := by
  field_simp
  ring

/-- The bulk enthalpy difference per volume, Δh = Δg − ts·∂Δg/∂ts, equals es/aa³, independent of temperature. -/
theorem bulk_enthalpy_difference_per_volume (es ks ls aa ts : ℝ) (hes : 0 < es) (hks : 0 < ks) (hls : 0 < ls) (haa : 0 < aa)
    (hts : 0 < ts) :
    (es - ks * ts * ls) / aa ^ 3 - ts * deriv (fun ts ↦ (es - ks * ts * ls) / aa ^ 3) ts = es / aa ^ 3 := by
  have hder : HasDerivAt (fun ts ↦ (es - ks * ts * ls) / aa ^ 3) _ ts :=
    ((((hasDerivAt_id' _).const_mul ks).mul_const ls).const_sub es).div_const (aa ^ 3)
  rw [hder.deriv]
  ring

/-- Where Δg is nonzero, the critical edge aa·3·Js/(es − ks·ts·ls) equals 6Δγ/Δg, with Δg written as Δh(1 − ts/T_b) and Δh = es/aa³. -/
theorem critical_edge_eq_six_surface_over_bulk_difference (es Js ks ls aa ts : ℝ) (hes : 0 < es) (hJs : 0 < Js) (hks : 0 < ks) (hls : 0 < ls)
    (haa : 0 < aa) (hts : 0 < ts) (hne : es - ks * ts * ls ≠ 0)
    (hne1 : es / aa ^ 3 * (1 - ts / (es / (ks * ls))) ≠ 0) :
    aa * 3 * Js / (es - ks * ts * ls) = 6 * (Js / (2 * aa ^ 2)) / (es / aa ^ 3 * (1 - ts / (es / (ks * ls)))) := by
  field_simp
  ring

/-- The free energy difference ΔG equals n³·ks·ls·(T(L) − ts), where T(L) = T_b·(1 − 3·Js/(es·n)) is the expression for the transition temperature of the cube of edge L = n·aa. -/
theorem free_energy_difference_in_terms_of_transition_temperature (n es Js ks ls ts : ℝ) (hn : 0 < n) (hes : 0 < es) (hJs : 0 < Js) (hks : 0 < ks)
    (hls : 0 < ls) (hts : 0 < ts) :
    n ^ 3 * (es - ks * ts * ls) - 3 * n ^ 2 * Js = n ^ 3 * ks * ls * (es / (ks * ls) * (1 - 3 * Js / (es * n)) - ts) := by
  field_simp
  ring

end SizeDependentStabilityOfTetragonalAnd
